import Mathlib

/-!
# Chiral Au–Cu icosahedra with a single twofold axis

A rigid, regular 13-site icosahedron (a centre and 12 shell vertices) carries one Au or Cu atom per site. A colouring is such a filling, and the variable t marks each Au atom.

A twofold rotation groups the shell into six pairs. A colouring's stabiliser in I_h is exactly this C₂ when each pair holds one element, the two equatorial pairs differ (factor 2t²), and the two upper pairs are filled differently from their mirror images below (factor (1 + t²)⁴ − (1 + t⁴)²). The product, axisPoly, counts these shell colourings for one axis.

Bt = (1 + t)·15·axisPoly/60 counts the I_h orbits with stabiliser C₂, each a mirror-image pair of chiral clusters: 1 + t accounts for the centre, there are 15 twofold axes, and each orbit has 60 colourings. Both counting expressions are taken as premises.
-/

open Real

namespace ChiralAuCuIcosahedraWithA

/-- The generating polynomial 2t²[(1 + t²)⁴ − (1 + t⁴)²] of shell colourings whose stabiliser is the C₂ about a given axis equals 8(t⁴ + t⁶ + t⁸). -/
theorem twofold_axis_shell_polynomial_expansion (t axisPoly : ℝ) (ht : 0 < t)
    (eaxisPoly : axisPoly = 2 * t ^ 2 * ((1 + t ^ 2) ^ 4 - (1 + t ^ 4) ^ 2)) :
    axisPoly = 8 * (t ^ 4 + t ^ 6 + t ^ 8) := by
  subst eaxisPoly
  ring

/-- The generating polynomial of chiral orbits with stabiliser C₂, obtained by multiplying the one-axis polynomial by (1 + t)·15/60, equals 2(1 + t)(t⁴ + t⁶ + t⁸). -/
theorem chiral_c2_orbit_polynomial_closed_form (t axisPoly Bt : ℝ) (ht : 0 < t)
    (eaxisPoly : axisPoly = 2 * t ^ 2 * ((1 + t ^ 2) ^ 4 - (1 + t ^ 4) ^ 2))
    (eBt : Bt = (1 + t) * 15 * axisPoly / 60) :
    Bt = 2 * (1 + t) * (t ^ 4 + t ^ 6 + t ^ 8) := by
  subst eBt eaxisPoly
  ring

end ChiralAuCuIcosahedraWithA
